import Mathlib

/-!
# Frictional extrusion of an elastic via under thermal cycling

An elastic via (radius a, length L, axial modulus Y), free on top and fixed below, sits in a rigid matrix; it slides either way at constant wall shear stress tau. Heating raises the misfit e (stress-free axial strain) from 0 to em; cooling lowers it by eta; reheating from 0 raises it to x. With depth z and outward displacement u, the axial stress (tension positive) is Y(−du/dz−e); the extrusion is u at the top. With k = tau/(a·Y), a long via has peak slip depth lh = a·Y·em/(2·tau), peak slip-zone displacement uh = k(lh−z)² and peak extrusion Um = a·Y·em²/(4·tau). Cooling reverses the slip down to depth r = a·Y·eta/(4·tau). The displacement profiles are taken as given. In the last theorem, c11 and c12 are cubic-crystal stiffnesses, x is the axial strain and em the thermal mismatch.
-/

open Real

namespace FrictionalExtrusionOfAnElasticVia

/-- At the peak misfit em, the slip-zone displacement k(lh − z)² gives the compressive axial stress −2·tau·z/a. -/
theorem peak_stress_in_slip_zone (a Y tau em z : ℝ) (ha : 0 < a) (hY : 0 < Y) (htau : 0 < tau) (hem : 0 < em) (hz : 0 < z) :
    (-Y) * (deriv (fun z ↦ tau / (a * Y) * (a * Y * em / (2 * tau) - z) ^ 2) z + em) = (-2) * tau * z / a := by
  have hder : HasDerivAt (fun z ↦ tau / (a * Y) * (a * Y * em / (2 * tau) - z) ^ 2) _ z :=
    (((hasDerivAt_id' _).const_sub (a * Y * em / (2 * tau))).fun_pow 2).const_mul (tau / (a * Y))
  rw [hder.deriv]
  grind

/-- At the misfit em − eta, the displacement k(lh − z)² − 2k(r − z)² of the reverse-slip zone gives the tensile axial stress 2·tau·z/a. -/
theorem cooling_stress_in_reverse_slip_zone (a Y tau em z eta : ℝ) (ha : 0 < a) (hY : 0 < Y) (htau : 0 < tau) (hem : 0 < em)
    (hz : 0 < z) (heta : 0 < eta) :
    (-Y) * (deriv (fun z ↦ tau / (a * Y) * (a * Y * em / (2 * tau) - z) ^ 2 - 2 * (tau / (a * Y)) * (a * Y * eta / (4 * tau) - z) ^ 2) z + em - eta) = 2 * tau * z / a := by
  have hder : HasDerivAt (fun z ↦ tau / (a * Y) * (a * Y * em / (2 * tau) - z) ^ 2 - 2 * (tau / (a * Y)) * (a * Y * eta / (4 * tau) - z) ^ 2) _ z :=
    ((((hasDerivAt_id' _).const_sub (a * Y * em / (2 * tau))).fun_pow 2).const_mul (tau / (a * Y))).fun_sub ((((hasDerivAt_id' _).const_sub (a * Y * eta / (4 * tau))).fun_pow 2).const_mul (2 * (tau / (a * Y))))
  rw [hder.deriv]
  grind

/-- At the misfit em − eta, sections that keep their peak displacement k(lh − z)² carry the axial stress Y·eta − 2·tau·z/a. -/
theorem cooling_stress_where_peak_displacement_is_kept (a Y tau em z eta : ℝ) (ha : 0 < a) (hY : 0 < Y) (htau : 0 < tau) (hem : 0 < em)
    (hz : 0 < z) (heta : 0 < eta) :
    (-Y) * (deriv (fun z ↦ tau / (a * Y) * (a * Y * em / (2 * tau) - z) ^ 2) z + em - eta) = Y * eta - 2 * tau * z / a := by
  have hder : HasDerivAt (fun z ↦ tau / (a * Y) * (a * Y * em / (2 * tau) - z) ^ 2) _ z :=
    (((hasDerivAt_id' _).const_sub (a * Y * em / (2 * tau))).fun_pow 2).const_mul (tau / (a * Y))
  rw [hder.deriv]
  grind

/-- For a drop in misfit eta = √2·em, the retraction 2k·r² of the top equals the peak extrusion Um. -/
theorem retraction_equals_peak_extrusion_at_sqrt_two_drop (a Y tau em Um : ℝ) (ha : 0 < a) (hY : 0 < Y) (htau : 0 < tau) (hem : 0 < em)
    (eUm : Um = a * Y * em ^ 2 / (4 * tau)) :
    2 * (tau / (a * Y)) * (a * Y * (√2 * em) / (4 * tau)) ^ 2 = Um := by
  subst eUm
  field_simp
  rw [Real.sq_sqrt (by positivity)]
  ring

/-- On reheating to the misfit x, the residual displacement k(lh − z)² − 2k(lh/2 − z)² plus the new outward slip 2k(x/(4k) − z)² gives the axial stress −2·tau·z/a. -/
theorem reheating_stress_in_new_slip_zone (a Y tau em z x : ℝ) (ha : 0 < a) (hY : 0 < Y) (htau : 0 < tau) (hem : 0 < em)
    (hz : 0 < z) (hx : 0 < x) :
    (-Y) * (deriv (fun z ↦ tau / (a * Y) * (a * Y * em / (2 * tau) - z) ^ 2 - 2 * (tau / (a * Y)) * (a * Y * em / (2 * tau) / 2 - z) ^ 2 + 2 * (tau / (a * Y)) * (x / (4 * (tau / (a * Y))) - z) ^ 2) z + x) = (-2) * tau * z / a := by
  have hder : HasDerivAt (fun z ↦ tau / (a * Y) * (a * Y * em / (2 * tau) - z) ^ 2 - 2 * (tau / (a * Y)) * (a * Y * em / (2 * tau) / 2 - z) ^ 2 + 2 * (tau / (a * Y)) * (x / (4 * (tau / (a * Y))) - z) ^ 2) _ z :=
    (((((hasDerivAt_id' _).const_sub (a * Y * em / (2 * tau))).fun_pow 2).const_mul (tau / (a * Y))).fun_sub ((((hasDerivAt_id' _).const_sub (a * Y * em / (2 * tau) / 2)).fun_pow 2).const_mul (2 * (tau / (a * Y))))).fun_add ((((hasDerivAt_id' _).const_sub (x / (4 * (tau / (a * Y))))).fun_pow 2).const_mul (2 * (tau / (a * Y))))
  rw [hder.deriv]
  grind

/-- At the misfit x, the reheating displacement at the top, z = 0, equals Um/2 + a·Y·x²/(8·tau). -/
theorem reheating_extrusion_is_half_peak_plus_quadratic (a Y tau em x Um : ℝ) (ha : 0 < a) (hY : 0 < Y) (htau : 0 < tau) (hem : 0 < em)
    (hx : 0 < x) (eUm : Um = a * Y * em ^ 2 / (4 * tau)) :
    tau / (a * Y) * (a * Y * em / (2 * tau) - 0) ^ 2 - 2 * (tau / (a * Y)) * (a * Y * em / (2 * tau) / 2 - 0) ^ 2 + 2 * (tau / (a * Y)) * (x / (4 * (tau / (a * Y))) - 0) ^ 2 = Um / 2 + a * Y * x ^ 2 / (8 * tau) := by
  subst eUm
  field_simp
  ring

/-- When the misfit returns to em, the displacement in the reheating slip zone equals the displacement uh of the first peak. -/
theorem reheating_to_peak_restores_peak_displacement (a Y tau em z k lh uh : ℝ) (ha : 0 < a) (hY : 0 < Y) (htau : 0 < tau) (hem : 0 < em)
    (hz : 0 < z) (ek : k = tau / (a * Y)) (elh : lh = a * Y * em / (2 * tau))
    (euh : uh = k * (lh - z) ^ 2) :
    tau / (a * Y) * (a * Y * em / (2 * tau) - z) ^ 2 - 2 * (tau / (a * Y)) * (a * Y * em / (2 * tau) / 2 - z) ^ 2 + 2 * (tau / (a * Y)) * (em / (4 * (tau / (a * Y))) - z) ^ 2 = uh := by
  subst euh elh ek
  field_simp
  ring

/-- For a short via that has slipped along its whole length, the peak displacement em(L − z) − k(L² − z²) minus the reverse slip 2k(L − z)² of a front at the bottom equals the profile of full inward sliding, e(L − z) + k(L² − z²), at the misfit e = em − 4kL. -/
theorem short_via_profiles_match_when_reverse_front_reaches_bottom (a Y tau em z L k : ℝ) (ha : 0 < a) (hY : 0 < Y) (htau : 0 < tau) (hem : 0 < em)
    (hz : 0 < z) (hL : 0 < L) (ek : k = tau / (a * Y)) :
    em * (L - z) - k * (L ^ 2 - z ^ 2) - 2 * k * (L - z) ^ 2 = (em - 4 * k * L) * (L - z) + k * (L ^ 2 - z ^ 2) := by
  subst ek
  ring

/-- For a cubic crystal with zero lateral strain, axial strain x and thermal mismatch em, the axial stress c11(x − em) − 2·c12·em has the form of a one-dimensional Hooke's law with modulus c11 and misfit (1 + 2·c12/c11)·em. -/
theorem confined_cubic_fill_effective_modulus_and_misfit (em x c11 c12 : ℝ) (hem : 0 < em) (hx : 0 < x) (hc11 : 0 < c11) (hc12 : 0 < c12) :
    c11 * (x - em) - 2 * c12 * em = c11 * (x - (1 + 2 * c12 / c11) * em) := by
  field_simp
  ring

end FrictionalExtrusionOfAnElasticVia
